import Mathlib

/-!
# Surface potential under a trapped-charge pocket in an NROM cell

In an n-channel memory transistor with a nitride trapping layer, trapped electrons form a pocket that starts at one junction and raises the local flat-band voltage by W. The depletion layer has fixed depth and no mobile charge, its lateral field is uniform over the depth, and the vertical field vanishes at its bottom. The surface potential ψ then obeys ψ″ = ψ − ψ0 + W inside the pocket and ψ″ = ψ − ψ0 beyond it, where ψ0 is its value deep in a long channel and primes are derivatives in x.

Here x is the distance from the junction and a the pocket length, both divided by the lateral decay length λ. U is ψ − ψ0 at the junction, and fin is ψ − ψ0 inside the pocket. P and Q are the coefficients of exp(−x) and exp(x) in fin, and s stands for exp(−a)/2.
-/

open Real

namespace SurfacePotentialUnderATrappedCharge

/-- At the junction, the expression for the surface potential inside the pocket, measured from ψ0, takes the value U. -/
theorem pocket_potential_at_junction (a U W : ℝ) (ha : 0 < a) (hU : 0 < U) (hW : 0 < W) :
    U * exp (-0) - W * (1 - exp (-0) - exp (-a) * sinh 0) = U := by
  norm_num

/-- At the inner edge of the pocket, the expressions for the surface potential inside and beyond the pocket have the same slope in x. -/
theorem potential_slopes_match_at_pocket_edge (a U W : ℝ) (ha : 0 < a) (hU : 0 < U) (hW : 0 < W) :
    deriv (fun x ↦ U * exp (-x) - W * (1 - exp (-x) - exp (-a) * sinh x)) a = deriv (fun x ↦ (U - W * (cosh a - 1)) * exp (-x)) a := by
  have hder1 : HasDerivAt (fun x ↦ U * exp (-x) - W * (1 - exp (-x) - exp (-a) * sinh x)) _ a :=
    ((hasDerivAt_id' _).fun_neg.exp.const_mul U).fun_sub ((((hasDerivAt_id' _).fun_neg.exp.const_sub 1).fun_sub ((hasDerivAt_id' _).sinh.const_mul (exp (-a)))).const_mul W)
  have hder2 : HasDerivAt (fun x ↦ (U - W * (cosh a - 1)) * exp (-x)) _ a :=
    (hasDerivAt_id' _).fun_neg.exp.const_mul (U - W * (cosh a - 1))
  rw [hder1.deriv, hder2.deriv]
  ring

/-- Inside the pocket, the surface potential measured from ψ0 is the sum of the constant −W, a decaying exponential with coefficient P and a growing exponential with coefficient Q. -/
theorem pocket_potential_as_sum_of_exponentials (x a U W P Q fin : ℝ) (hx : 0 < x) (ha : 0 < a) (hU : 0 < U) (hW : 0 < W)
    (eP : P = U + W * (1 - exp (-a) / 2)) (eQ : Q = W * exp (-a) / 2)
    (efin : fin = U * exp (-x) - W * (1 - exp (-x) - exp (-a) * sinh x)) :
    fin = (-W) + P * exp (-x) + Q * exp x := by
  subst efin eQ eP
  simp only [Real.sinh_eq, Real.cosh_eq, Real.tanh_eq_sinh_div_cosh]
  field_simp
  ring

/-- With U and W held fixed, the product of the coefficients P = U + W(1 − s) and Q = sW has the derivative W(U + W(1 − 2s)) with respect to s. -/
theorem deriv_of_coefficient_product_wrt_s (U W s : ℝ) (hU : 0 < U) (hW : 0 < W) (hs : 0 < s) :
    deriv (fun s ↦ s * W * (U + W * (1 - s))) s = W * (U + W * (1 - 2 * s)) := by
  have hder : HasDerivAt (fun s ↦ s * W * (U + W * (1 - s))) _ s :=
    ((hasDerivAt_id' _).mul_const W).fun_mul ((((hasDerivAt_id' _).const_sub 1).const_mul W).const_add U)
  rw [hder.deriv]
  ring

end SurfacePotentialUnderATrappedCharge
